import Mathlib

/-!
# Quantum state discrimination: algebra of the Barnum–Knill bound

A source emits one of n ≥ 2 known quantum states with known prior probabilities; the average state has finite rank. A receiver measures one copy and names the state. The success probabilities P_opt of the best measurement and P_PGM of the pretty good measurement (PGM) obey the Barnum–Knill bound P_opt² ≤ P_PGM and its refinement P_PGM ≥ 1/n + (P_opt − 1/n)²/(1 − 1/n). For identical states, P_PGM is the sum of the squared priors. These facts are taken as given.

The number of states n is treated as a real variable. In barnum_knill_error_bound_factored, p is the minimum error probability 1 − P_opt. In refined_bound_eq_square_plus_correction, p is P_opt. In pgm_error_two_identical_states, p is the prior probability of the first of two identical states, and 1 − p is that of the second.
-/

open Real

namespace QuantumStateDiscriminationAlgebraOfThe

/-- For a minimum error probability p > 0, the expression 1 − (1 − p)², which is the Barnum–Knill upper bound on the PGM error, equals p(2 − p). -/
theorem barnum_knill_error_bound_factored (p : ℝ) (hp : 0 < p) :
    1 - (1 - p) ^ 2 = p * (2 - p) := by
  ring

/-- For an optimal success probability p > 0 and for n > 0 with n ≠ 1, the refined lower bound 1/n + (p − 1/n)²/(1 − 1/n) on the PGM success probability equals the Barnum–Knill term p² plus (1 − p)²/(n − 1). -/
theorem refined_bound_eq_square_plus_correction (p n : ℝ) (hp : 0 < p) (hn : 0 < n) (hne : 1 - 1 / n ≠ 0) (hne1 : n - 1 ≠ 0) :
    1 / n + (p - 1 / n) ^ 2 / (1 - 1 / n) = p ^ 2 + (1 - p) ^ 2 / (n - 1) := by
  field_simp
  ring

/-- For two identical states with priors p > 0 and 1 − p, the expression 1 − p² − (1 − p)² for the PGM error equals 2p(1 − p). -/
theorem pgm_error_two_identical_states (p : ℝ) (hp : 0 < p) :
    1 - p ^ 2 - (1 - p) ^ 2 = 2 * p * (1 - p) := by
  ring

end QuantumStateDiscriminationAlgebraOfThe
